import Mathlib

/-!
# Energy transfer in elastic collisions of a sputtered atom with a gas atom

A sputtered atom of mass ma and speed vs collides classically and elastically with a gas atom of mass mb; both are smooth hard spheres. Write μ = ma·mb/(ma+mb) for the reduced mass, γ = 4·ma·mb/(ma+mb)² for the energy transfer factor and δ = (ma−mb)/(ma+mb) for the mass mismatch; x is also a gas atom mass.

For a gas atom at rest, the impulse is J = 2μ·vs·cs, where cs is the cosine of the angle between the incoming velocity and the line of centres at contact.

For a moving gas atom, vn and un are the initial velocity components of the sputtered atom and gas atom along that line, and the impulse is 2μ(vn−un). The gas atom's velocity has components uz along the sputtered atom's incoming velocity and ux perpendicular to it, in the plane of both velocities.
-/

open Real

namespace EnergyTransferInElasticCollisionsOf

/-- The energy J²/(2·mb) that the impulse J = 2μ·vs·cs gives to a gas atom at rest, divided by the incoming energy ma·vs²/2, equals γ·cs². -/
theorem fractional_energy_loss_eq_transfer_factor_mul_cos_sq (ma mb vs cs : ℝ) (hma : 0 < ma) (hmb : 0 < mb) (hvs : 0 < vs) :
    (2 * ma * mb / (ma + mb) * vs * cs) ^ 2 / (2 * mb) / (ma * vs ^ 2 / 2) = 4 * ma * mb / (ma + mb) ^ 2 * cs ^ 2 := by
  field_simp
  ring

/-- The energy transfer factor and the mass mismatch are related by γ = 1 − δ². -/
theorem transfer_factor_eq_one_sub_mismatch_sq (ma mb : ℝ) (hma : 0 < ma) (hmb : 0 < mb) :
    4 * ma * mb / (ma + mb) ^ 2 = 1 - ((ma - mb) / (ma + mb)) ^ 2 := by
  field_simp
  ring

/-- At fixed ma, the logarithmic derivative of the energy transfer factor with respect to the gas atom mass, mb·∂(ln γ)/∂mb, equals the mismatch δ. -/
theorem log_derivative_of_transfer_factor_eq_mismatch (ma mb : ℝ) (hma : 0 < ma) (hmb : 0 < mb) :
    mb * deriv (fun mb ↦ log (4 * ma * mb / (ma + mb) ^ 2)) mb = (ma - mb) / (ma + mb) := by
  have hder : HasDerivAt (fun mb ↦ log (4 * ma * mb / (ma + mb) ^ 2)) _ mb :=
    (((hasDerivAt_id' _).const_mul (4 * ma)).fun_div (((hasDerivAt_id' _).const_add ma).fun_pow 2) (by positivity)).log (by positivity)
  rw [hder.deriv]
  field_simp
  ring

/-- Replacing the gas atom mass x by its mirror mass ma²/x reverses the sign of the mass mismatch and keeps its magnitude. -/
theorem mirror_mass_reverses_mismatch (ma x : ℝ) (hma : 0 < ma) (hx : 0 < x) :
    (ma - ma ^ 2 / x) / (ma + ma ^ 2 / x) = (-(ma - x)) / (ma + x) := by
  field_simp
  ring

/-- Gas atoms of mass x and of the mirror mass ma²/x have the same energy transfer factor γ. -/
theorem mirror_mass_has_same_transfer_factor (ma x : ℝ) (hma : 0 < ma) (hx : 0 < x) :
    4 * ma * (ma ^ 2 / x) / (ma + ma ^ 2 / x) ^ 2 = 4 * ma * x / (ma + x) ^ 2 := by
  field_simp
  ring

/-- When the sputtered atom's velocity along the line of centres changes from vn to vn − 2·mb·(vn−un)/(ma+mb), the kinetic energy it loses equals the centre-of-mass velocity along that line times the impulse 2μ(vn−un). -/
theorem energy_loss_eq_centre_of_mass_velocity_mul_impulse (ma mb vn un : ℝ) (hma : 0 < ma) (hmb : 0 < mb) :
    ma * vn ^ 2 / 2 - ma * (vn - 2 * mb / (ma + mb) * (vn - un)) ^ 2 / 2 = (ma * vn + mb * un) / (ma + mb) * 2 * ma * mb / (ma + mb) * (vn - un) := by
  field_simp
  ring

/-- The reduced mass times the scalar product of the centre-of-mass velocity and the velocity of the sputtered atom relative to the gas atom equals (γ/4)·[ma·vs² − mb·(ux²+uz²) + (mb−ma)·vs·uz]. -/
theorem reduced_mass_mul_centre_of_mass_velocity_dot_relative_velocity (ma mb vs ux uz : ℝ) (hma : 0 < ma) (hmb : 0 < mb) (hvs : 0 < vs) :
    ma * mb / (ma + mb) * (mb * ux * (-ux) + (ma * vs + mb * uz) * (vs - uz)) / (ma + mb) = ma * mb / (ma + mb) ^ 2 * (ma * vs ^ 2 - mb * (ux ^ 2 + uz ^ 2) + (mb - ma) * vs * uz) := by
  field_simp
  ring

end EnergyTransferInElasticCollisionsOf
